import Mathlib

/-!
# Coarse-grid correction factor for a shifted finite-difference Hamiltonian

A Hamiltonian is discretised with the second-order stencil on a fine and a coarse periodic grid, in Hartree units. Inverse iteration solves a linear system with the Hamiltonian minus a real shift lamS, and the error is corrected on the coarse grid. Restriction and interpolation are assumed to map paired smooth eigenmodes of the two grids onto each other. For such a mode, ef and ec are its fine and coarse energy levels, and the correction multiplies its error component by γ = 1 − (ef − lamS)/(ec − lamS). Here d = ef − lamS is the height of the fine level above the shift, and s = ef − ec is the level's drop between the grids. At zero potential, a plane wave's wave-vector component k contributes (1 − cos(ka))/a² to its level on a grid of spacing a.
-/

open Real

namespace CoarseGridCorrectionFactorForA

/-- For positive levels and a positive shift different from the coarse level, the correction factor 1 − (ef − lamS)/(ec − lamS) equals (ec − ef)/(ec − lamS). -/
theorem correction_factor_eq_level_difference_ratio (lamS ef ec : ℝ) (hlamS : 0 < lamS) (hef : 0 < ef) (hec : 0 < ec) (hne : ec - lamS ≠ 0) :
    1 - (ef - lamS) / (ec - lamS) = (ec - ef) / (ec - lamS) := by
  field_simp
  ring

/-- For positive lamS, d and s with s ≠ d, inserting the fine level lamS + d and the coarse level lamS + d − s into the correction factor (ec − ef)/(ec − lamS) gives s/(s − d). -/
theorem correction_factor_in_terms_of_drop (s d lamS : ℝ) (hs : 0 < s) (hd : 0 < d) (hlamS : 0 < lamS)
    (hne : lamS + d - s - lamS ≠ 0) (hne1 : s - d ≠ 0) :
    (lamS + d - s - (lamS + d)) / (lamS + d - s - lamS) = s / (s - d) := by
  field_simp
  ring

/-- For positive s and d, the squared numerator minus the squared denominator of the correction factor s/(s − d) equals d(2s − d). -/
theorem correction_factor_numerator_sq_sub_denominator_sq (s d : ℝ) (hs : 0 < s) (hd : 0 < d) :
    s ^ 2 - (s - d) ^ 2 = d * (2 * s - d) := by
  ring

/-- For positive k and a, minus the derivative of the one-direction kinetic energy (1 − cos(ka))/a² with respect to the grid spacing a equals (2 − 2cos(ka) − ka·sin(ka))/a³. -/
theorem neg_deriv_stencil_kinetic_energy_wrt_spacing (k a : ℝ) (hk : 0 < k) (ha : 0 < a) :
    -deriv (fun a ↦ (1 - cos (k * a)) / a ^ 2) a = (2 - 2 * cos (k * a) - k * a * sin (k * a)) / a ^ 3 := by
  have hder : HasDerivAt (fun a ↦ (1 - cos (k * a)) / a ^ 2) _ a :=
    (((hasDerivAt_id' _).const_mul k).cos.const_sub 1).fun_div ((hasDerivAt_id' _).fun_pow 2) (by positivity)
  rw [hder.deriv]
  field_simp
  ring

end CoarseGridCorrectionFactorForA
